import Mathlib

/-!
# Double-exponential current pulse from a particle strike on a transistor

A particle strikes a transistor that is switched off and creates charge in a time taken as zero. The part that will reach the output node, q, is at first all in a first stage. Charge leaves this stage at a rate equal to its charge divided by the time constant b, and enters a second stage, which starts empty. It leaves the second stage at a rate equal to the charge there divided by the time constant a. This rate is the drain current cur, counted as positive when it pulls the output down. Both time constants are constant and a is larger than b. The time since the strike is t. The ratio b/a is z, and the peak current is q/a times a reduction factor whose natural logarithm is z·log z/(1 − z).
-/

open Real

namespace DoubleExponentialCurrentPulseFromA

/-- The double-exponential current satisfies the charge balance of the second stage: a times its time derivative, plus the current itself, equals the feed rate (q/b)·exp(−t/b) from the first stage. -/
theorem pulse_current_satisfies_second_stage_balance (t q a b cur : ℝ) (ht : 0 < t) (hq : 0 < q) (ha : 0 < a) (hb : 0 < b) (hne : a - b ≠ 0)
    (ecur : cur = q * (exp ((-t) / a) - exp ((-t) / b)) / (a - b)) :
    a * deriv (fun t ↦ q * (exp ((-t) / a) - exp ((-t) / b)) / (a - b)) t + cur = q / b * exp ((-t) / b) := by
  subst ecur
  have hder : HasDerivAt (fun t ↦ q * (exp ((-t) / a) - exp ((-t) / b)) / (a - b)) _ t :=
    ((((hasDerivAt_id' _).fun_neg.div_const a).exp.fun_sub ((hasDerivAt_id' _).fun_neg.div_const b).exp).const_mul q).div_const (a - b)
  rw [hder.deriv]
  field_simp
  ring

/-- The double-exponential current is zero at the moment of the strike. -/
theorem pulse_current_zero_at_strike (q a b : ℝ) (hq : 0 < q) (ha : 0 < a) (hb : 0 < b) (hne : a - b ≠ 0) :
    q * (exp ((-0) / a) - exp ((-0) / b)) / (a - b) = 0 := by
  ring

/-- The derivative of the logarithm of the peak's reduction factor with respect to the time-constant ratio z is (log z + 1 − z)/(1 − z)². -/
theorem deriv_log_peak_reduction_factor (z : ℝ) (hz : 0 < z) (hne : 1 - z ≠ 0) (hne1 : (1 - z) ^ 2 ≠ 0) :
    deriv (fun z ↦ z * log z / (1 - z)) z = (log z + 1 - z) / (1 - z) ^ 2 := by
  have hder : HasDerivAt (fun z ↦ z * log z / (1 - z)) _ z :=
    ((hasDerivAt_id' _).fun_mul ((hasDerivAt_id' _).log (by positivity))).fun_div ((hasDerivAt_id' _).const_sub 1) hne
  rw [hder.deriv]
  field_simp
  ring

/-- At a fixed time t, the derivative of the decay factor exp(−t/a) with respect to its time constant a is t·exp(−t/a)/a². -/
theorem deriv_exponential_decay_wrt_time_constant (t a : ℝ) (ht : 0 < t) (ha : 0 < a) :
    deriv (fun a ↦ exp ((-t) / a)) a = t * exp ((-t) / a) / a ^ 2 := by
  have hder : HasDerivAt (fun a ↦ exp ((-t) / a)) _ a :=
    ((hasDerivAt_const _ (-t)).fun_div (hasDerivAt_id' _) (by positivity)).exp
  rw [hder.deriv]
  ring

end DoubleExponentialCurrentPulseFromA
